import Mathlib

/-!
# Consolute points of a binary liquid: excess entropy and the Flory–Huggins critical point

A binary liquid at fixed pressure has a consolute point where its miscibility gap closes; R is the gas constant. In the symmetric model the molar excess Gibbs energy is Gᴱ = RT·A(T)·x(1 − x), with temperature T and mole fraction x; the consolute point has x = 1/2 and A = 2. Here A(T) = 2 + bo·(T − To), where To is the consolute temperature and bo = dA/dT.

In the Flory–Huggins model, solvent molecules occupy one lattice site and chains occupy n sites; p is the site fraction of chains. The second derivative with respect to p of the Gibbs energy per mole of sites, divided by RT, is 1/(1 − p) + 1/(n·p) − 2χ, with a composition-independent interaction parameter χ. The critical site fraction is pcs = 1/(1 + √n), and the critical interaction parameter is χc = (1 + 1/√n)²/2.
-/

open Real

namespace ConsolutePointsOfABinaryLiquid

/-- In the symmetric model with A(T) = 2 + bo·(T − To) and bo > 0, the excess entropy Sᴱ = −∂Gᴱ/∂T at x = 1/2 and T = To satisfies Sᴱ/R = −bo·To/4 − 1/2. -/
theorem symmetric_excess_entropy_at_consolute_point (To bo : ℝ) (hTo : 0 < To) (hbo : 0 < bo) :
    -deriv (fun T ↦ T * (2 + bo * (T - To)) * (1 / 2) * (1 - 1 / 2)) To = (-bo) * To / 4 - 1 / 2 := by
  have hder : HasDerivAt (fun T ↦ T * (2 + bo * (T - To)) * (1 / 2) * (1 - 1 / 2)) _ To :=
    (((hasDerivAt_id' _).fun_mul ((((hasDerivAt_id' _).sub_const To).const_mul bo).const_add 2)).mul_const (1 / 2)).mul_const (1 - 1 / 2)
  rw [hder.deriv]
  ring

/-- The part 1/(1 − p) + 1/(n·p) of the Flory–Huggins second derivative equals the constant (1 + 1/√n)² plus the term [1 − (1 + √n)·p]²/(n·p·(1 − p)). -/
theorem flory_huggins_curvature_completed_square (p n : ℝ) (hp : 0 < p) (hn : 0 < n) (hne : 1 - p ≠ 0) (hne1 : n * p * (1 - p) ≠ 0) :
    1 / (1 - p) + 1 / (n * p) = (1 + 1 / √n) ^ 2 + (1 - (1 + √n) * p) ^ 2 / (n * p * (1 - p)) := by
  grind

/-- At the Flory–Huggins critical point, the interaction term χc·pcs·(1 − pcs) equals 1/(2√n). -/
theorem flory_huggins_interaction_term_at_critical_point (n pcs : ℝ) (hn : 0 < n) (epcs : pcs = 1 / (1 + √n)) :
    (1 + 1 / √n) ^ 2 / 2 * pcs * (1 - pcs) = 1 / (2 * √n) := by
  subst epcs
  field_simp
  ring

end ConsolutePointsOfABinaryLiquid
